import Mathlib

/-!
# Moment of inertia of a linear triatomic molecule, isotopic substitution, and a symmetric stretch of bent XY₂

A rigid linear molecule such as HCO⁺ consists of point masses m1, m2, m3 at positions 0, x, x + y, so x and y are its bond lengths. Ms is the total mass, zc the distance from atom 1 to the centre of mass, and Isum the moment of inertia about that centre. The reduced masses are mus = m2·m3/(m2 + m3) and nus = m1·(m2 + m3)/Ms; rhos is the distance from atom 1 to the centre of mass of atoms 2 and 3. Isotopic substitution replaces m1 by m4 at unchanged geometry, turning Ms, zc, Isum into Mt, zt, Isum2.

In the last theorem, x is instead the mean bond length of a bent XY₂ molecule taking two geometries with bond lengths x ± ss at fixed angle; its moments are proportional to the squared bond length. All masses and lengths are positive.
-/

open Real

namespace MomentOfInertiaOfALinear

/-- The moment of inertia of the linear triatomic about its centre of mass is the sum, over the three atom pairs, of the product of their masses times their squared distance, divided by the total mass. -/
theorem moment_of_inertia_as_sum_over_atom_pairs (m1 m2 m3 x y Ms zc Isum : ℝ) (hm1 : 0 < m1) (hm2 : 0 < m2) (hm3 : 0 < m3) (hx : 0 < x)
    (hy : 0 < y) (eMs : Ms = m1 + m2 + m3) (ezc : zc = (m2 * x + m3 * (x + y)) / Ms)
    (eIsum : Isum = m1 * zc ^ 2 + m2 * (x - zc) ^ 2 + m3 * (x + y - zc) ^ 2) :
    Isum = (m1 * m2 * x ^ 2 + m2 * m3 * y ^ 2 + m1 * m3 * (x + y) ^ 2) / Ms := by
  subst eIsum ezc eMs
  field_simp
  ring

/-- The moment of inertia splits into mus·y², the moment of the fragment made of atoms 2 and 3, and nus·rhos², with no cross term between y and rhos. -/
theorem moment_of_inertia_as_two_reduced_mass_terms (m1 m2 m3 x y Ms zc Isum mus nus rhos : ℝ) (hm1 : 0 < m1) (hm2 : 0 < m2) (hm3 : 0 < m3)
    (hx : 0 < x) (hy : 0 < y) (eMs : Ms = m1 + m2 + m3)
    (ezc : zc = (m2 * x + m3 * (x + y)) / Ms)
    (eIsum : Isum = m1 * zc ^ 2 + m2 * (x - zc) ^ 2 + m3 * (x + y - zc) ^ 2)
    (emus : mus = m2 * m3 / (m2 + m3)) (enus : nus = m1 * (m2 + m3) / Ms)
    (erhos : rhos = x + m3 * y / (m2 + m3)) :
    Isum = mus * y ^ 2 + nus * rhos ^ 2 := by
  subst erhos enus emus eIsum ezc eMs
  field_simp
  ring

/-- The distance from atom 1 to the molecule's centre of mass is rhos times the mass fraction (m2 + m3)/Ms of the other two atoms. -/
theorem end_atom_distance_from_centre_of_mass (m1 m2 m3 x y Ms rhos zc : ℝ) (hm1 : 0 < m1) (hm2 : 0 < m2) (hm3 : 0 < m3) (hx : 0 < x)
    (hy : 0 < y) (eMs : Ms = m1 + m2 + m3) (erhos : rhos = x + m3 * y / (m2 + m3))
    (ezc : zc = (m2 * x + m3 * (x + y)) / Ms) :
    zc = (m2 + m3) * rhos / Ms := by
  subst ezc erhos eMs
  field_simp
  ring

/-- Replacing the end mass m1 of the rigid linear triatomic by m4 changes the moment of inertia by Ms·(m4 − m1)/(Ms + m4 − m1) times zc², the squared distance of that atom from the original centre of mass. -/
theorem kraitchman_equation_for_end_atom_substitution (m1 m2 m3 m4 x y Ms zc Isum Mt zt Isum2 : ℝ) (hm1 : 0 < m1) (hm2 : 0 < m2) (hm3 : 0 < m3)
    (hm4 : 0 < m4) (hx : 0 < x) (hy : 0 < y) (hne : Ms + m4 - m1 ≠ 0)
    (eMs : Ms = m1 + m2 + m3) (ezc : zc = (m2 * x + m3 * (x + y)) / Ms)
    (eIsum : Isum = m1 * zc ^ 2 + m2 * (x - zc) ^ 2 + m3 * (x + y - zc) ^ 2)
    (eMt : Mt = m4 + m2 + m3) (ezt : zt = (m2 * x + m3 * (x + y)) / Mt)
    (eIsum2 : Isum2 = m4 * zt ^ 2 + m2 * (x - zt) ^ 2 + m3 * (x + y - zt) ^ 2) :
    Isum2 - Isum = Ms * (m4 - m1) / (Ms + m4 - m1) * zc ^ 2 := by
  subst eIsum2 ezt eMt eIsum ezc eMs
  field_simp
  ring

/-- For the two bond lengths x + ss and x − ss of a symmetric stretch, the difference of their squares divided by the sum of their squares is 2·x·ss/(x² + ss²). -/
theorem relative_spread_of_squared_length_in_symmetric_stretch (x ss : ℝ) (hx : 0 < x) (hss : 0 < ss) (hne : (x + ss) ^ 2 + (x - ss) ^ 2 ≠ 0) :
    ((x + ss) ^ 2 - (x - ss) ^ 2) / ((x + ss) ^ 2 + (x - ss) ^ 2) = 2 * x * ss / (x ^ 2 + ss ^ 2) := by
  field_simp
  ring

end MomentOfInertiaOfALinear
